import Mathlib

/-!
# Level shifts and the third gap in a weak cosine lattice

A particle of mass m moves in the one-dimensional lattice V(x) = V₀ sin²(πx/d) with V₀ > 0. Energies are measured from V₀/2 in units of E_R = ħ²π²/(2md²), and wave numbers in units of π/d, so a free plane wave of wave number k has energy k². The lattice couples k to k ± 2 with strength q = V₀/(4E_R). The symbol n is the wave number of the plane wave whose shift is considered; the n-th gap opens where the waves n and −n are coupled. Taken as premises are the second-order perturbation formula for the shift, which is the same for n and −n, and the leading-order width q³/32 of the third gap.
-/

open Real

namespace LevelShiftsAndTheThirdGap

/-- For the plane wave of wave number 3, the second-order contributions from the neighbours 1 and 5 add up to a shift of q²/16. -/
theorem second_order_shift_at_wave_number_three (q : ℝ) (hq : 0 < q) :
    q ^ 2 / (9 - 1) + q ^ 2 / (9 - 25) = q ^ 2 / 16 := by
  ring

/-- For a plane wave of positive wave number n other than 1, the second-order contributions from the neighbours n − 2 and n + 2 add up to q²/(2(n² − 1)). -/
theorem second_order_shift_at_wave_number_n (q n : ℝ) (hq : 0 < q) (hn : 0 < n) (hne : n ^ 2 - (n - 2) ^ 2 ≠ 0)
    (hne1 : n ^ 2 - (n + 2) ^ 2 ≠ 0) (hne2 : 2 * (n ^ 2 - 1) ≠ 0) :
    q ^ 2 / (n ^ 2 - (n - 2) ^ 2) + q ^ 2 / (n ^ 2 - (n + 2) ^ 2) = q ^ 2 / (2 * (n ^ 2 - 1)) := by
  grind

/-- The ratio of the second-order common shift q²/16 of the third gap's edges to the leading-order gap width q³/32 is 2/q. -/
theorem ratio_of_common_shift_to_third_gap_width (q : ℝ) (hq : 0 < q) :
    q ^ 2 / 16 / (q ^ 3 / 32) = 2 / q := by
  field_simp
  ring

end LevelShiftsAndTheThirdGap
